import Mathlib

/-!
# Tunneling through a constriction with exponential transmission

Non-interacting electrons tunnel elastically through a narrow constriction between two metallic contacts, each in equilibrium at the same temperature. The transmission is modeled as exp[s(E − Φ)], with E the electron energy, Φ the barrier height and s > 0 the slope of the logarithm of the transmission with respect to E. The voltage enters as the energy v, the elementary charge times the voltage. The fraction w of v raises the Fermi level of one contact, and the rest lowers that of the other. The current is then proportional to the voltage factor exp(swv) − exp(−s(1 − w)v).

In the theorem on transmissions, p is the exponential transmission exp[s(E − Φ)], and p/(1 + p) is a transmission that saturates at 1. In the theorem on squares, p = exp(swv) and q = exp(−s(1 − w)v) are the two terms of the voltage factor.
-/

open Real

namespace TunnelingThroughAConstrictionWithExponential

/-- At zero voltage, the derivative of the voltage factor with respect to v is s, whatever the value of w. -/
theorem deriv_voltage_factor_at_zero (s w : ℝ) (hs : 0 < s) :
    deriv (fun v ↦ exp (s * w * v) - exp ((-s) * (1 - w) * v)) 0 = s := by
  have hder : HasDerivAt (fun v ↦ exp (s * w * v) - exp ((-s) * (1 - w) * v)) _ 0 :=
    ((hasDerivAt_id' _).const_mul (s * w)).exp.fun_sub ((hasDerivAt_id' _).const_mul ((-s) * (1 - w))).exp
  rw [hder.deriv]
  simp
  ring

/-- The exponential transmission p exceeds the saturating transmission p/(1 + p) by p²/(1 + p). -/
theorem exponential_sub_saturating_transmission (p : ℝ) (hp : 0 < p) :
    p - p / (1 + p) = p ^ 2 / (1 + p) := by
  field_simp
  ring

/-- The difference of the squares of the two contact exponentials p and q equals their difference times their sum. -/
theorem sq_sub_sq_of_contact_exponentials (p q : ℝ) (hp : 0 < p) (hq : 0 < q) :
    p ^ 2 - q ^ 2 = (p - q) * (p + q) := by
  ring

end TunnelingThroughAConstrictionWithExponential
